import Mathlib

/-!
# Valence trapping and double exchange in a two-site model: distortion coordinates and spin projectors

In the Piepho–Krausz–Schatz model, two equivalent sites L and R share one electron. Each has a harmonic distortion, x_L or x_R, which shifts its orbital energy by −κx. Energies and distortions are in oscillator units. The symbols are u = (x_L+x_R)/√2, q = (x_L−x_R)/√2 and lam = κ/√2.

For double exchange, the sites carry core spins S_L and S_R. Sc is the spin of a single core, and Sv is the total spin of the electron and both cores. Coupling the electron spin s to a spin K to give J yields 2s·K = J(J+1)−K(K+1)−3/4. Infinitely strong Hund coupling retains only spin Sc+1/2 on the occupied site. The corresponding projector is P_L = (2s·S_L+Sc+1)/(2Sc+1), and likewise P_R, so P_L+P_R = (2s·(S_L+S_R)+2Sc+2)/(2Sc+1). All variables are assumed positive in the theorems.
-/

open Real

namespace ValenceTrappingAndDoubleExchangeIn

/-- With the electron on L, the elastic plus coupling energy (x_L² + x_R²)/2 − κx_L separates into a displaced oscillator in u, (u − lam)²/2 − lam²/2, and the part q²/2 − lam·q. -/
theorem potential_separates_with_electron_on_left (q lam u : ℝ) (hq : 0 < q) (hlam : 0 < lam) (hu : 0 < u) :
    ((u + q) / √2) ^ 2 / 2 + ((u - q) / √2) ^ 2 / 2 - √2 * lam * (u + q) / √2 = (u - lam) ^ 2 / 2 - lam ^ 2 / 2 + q ^ 2 / 2 - lam * q := by
  field_simp
  rw [Real.sq_sqrt (by positivity)]
  ring

/-- With the electron on R, the elastic plus coupling energy (x_L² + x_R²)/2 − κx_R separates into a displaced oscillator in u, (u − lam)²/2 − lam²/2, and the part q²/2 + lam·q. -/
theorem potential_separates_with_electron_on_right (q lam u : ℝ) (hq : 0 < q) (hlam : 0 < lam) (hu : 0 < u) :
    ((u + q) / √2) ^ 2 / 2 + ((u - q) / √2) ^ 2 / 2 - √2 * lam * (u - q) / √2 = (u - lam) ^ 2 / 2 - lam ^ 2 / 2 + q ^ 2 / 2 + lam * q := by
  field_simp
  rw [Real.sq_sqrt (by positivity)]
  ring

/-- For the electron and one core of spin K = Sc coupled to J = Sc + 1/2, the expression for 2s·K equals Sc. -/
theorem electron_core_spin_product_for_high_site_spin (Sc : ℝ) (hSc : 0 < Sc) :
    (Sc + 1 / 2) * (Sc + 3 / 2) - Sc * (Sc + 1) - 3 / 4 = Sc := by
  ring

/-- For the electron and one core of spin K = Sc coupled to J = Sc − 1/2, the expression for 2s·K equals −(Sc + 1). -/
theorem electron_core_spin_product_for_low_site_spin (Sc : ℝ) (hSc : 0 < Sc) :
    (Sc - 1 / 2) * (Sc + 1 / 2) - Sc * (Sc + 1) - 3 / 4 = -(Sc + 1) := by
  ring

/-- For total spin Sv and the two cores coupled to Sv − 1/2, the expression for the eigenvalue of P_L + P_R equals 1 + (Sv + 1/2)/(2Sc + 1). -/
theorem projector_sum_value_for_lower_combined_core_spin (Sv Sc : ℝ) (hSv : 0 < Sv) (hSc : 0 < Sc) :
    (Sv * (Sv + 1) - (Sv - 1 / 2) * (Sv + 1 / 2) - 3 / 4 + 2 * Sc + 2) / (2 * Sc + 1) = 1 + (Sv + 1 / 2) / (2 * Sc + 1) := by
  field_simp
  ring

/-- For total spin Sv and the two cores coupled to Sv + 1/2, the expression for the eigenvalue of P_L + P_R equals 1 − (Sv + 1/2)/(2Sc + 1). -/
theorem projector_sum_value_for_higher_combined_core_spin (Sv Sc : ℝ) (hSv : 0 < Sv) (hSc : 0 < Sc) :
    (Sv * (Sv + 1) - (Sv + 1 / 2) * (Sv + 3 / 2) - 3 / 4 + 2 * Sc + 2) / (2 * Sc + 1) = 1 - (Sv + 1 / 2) / (2 * Sc + 1) := by
  field_simp
  ring

end ValenceTrappingAndDoubleExchangeIn
